import Mathlib

/-!
# Polish-to-static removal ratio of copper with a wiped-off inhibitor

A copper surface site in an abrasive-free polishing slurry is either free or blocked by an inhibitor molecule. A free site dissolves at the same fixed frequency with and without the pad, and the newly exposed site is again free. A blocked site does not dissolve, and the pad removes no copper mechanically.

A free site becomes blocked at the frequency a, equal in both situations. A blocked site becomes free at the frequency d in the static liquid and d + w under the pad, where w is the frequency with which wiping clears a blocked site. The steady free fractions are d/(a + d) in the static liquid and (d + w)/(a + d + w) under the pad. Sr is the steady removal rate under the pad divided by that in the static liquid, which is the ratio of these two fractions.
-/

open Real

namespace PolishToStaticRemovalRatioOf

/-- The polish-to-static removal ratio Sr exceeds 1 by a·w/(d·(a + d + w)). -/
theorem removal_ratio_sub_one (a d w Sr : ℝ) (ha : 0 < a) (hd : 0 < d) (hw : 0 < w)
    (eSr : Sr = (d + w) * (a + d) / (d * (a + d + w))) :
    Sr - 1 = a * w / (d * (a + d + w)) := by
  subst eSr
  field_simp
  ring

/-- The factor 1 + a/d, by which the inhibitor slows static dissolution, exceeds the polish-to-static removal ratio Sr by a·(a + d)/(d·(a + d + w)). -/
theorem static_slowdown_factor_sub_removal_ratio (a d w Sr : ℝ) (ha : 0 < a) (hd : 0 < d) (hw : 0 < w)
    (eSr : Sr = (d + w) * (a + d) / (d * (a + d + w))) :
    1 + a / d - Sr = a * (a + d) / (d * (a + d + w)) := by
  subst eSr
  field_simp
  ring

end PolishToStaticRemovalRatioOf
